import Mathlib

/-!
# Adatom density and neglected effects in step-flow growth

Cations arrive uniformly on a crystal terrace between two straight, parallel steps and diffuse without desorbing. The steps are perfect sinks. L is the terrace width in site spacings, F0 the number of cations arriving per site per second, and D0 the diffusion coefficient in 1/s. With step motion and dimer formation neglected, the steady adatom density per site at distance x from one step is F0·x·(L − x)/(2·D0).

Two adatoms form a stable dimer, the nucleus of an island, at the rate sg·D0·(density)² per site, where sg is the dimensionless capture number. One nucleus is expected per L × L patch in the monolayer time 1/F0 when D0 = sg·F0·L⁶/120. L is then the limiting width, and this value replaces D0 in the last two theorems. The steps advance at speed F0·L.
-/

open Real

namespace AdatomDensityAndNeglectedEffectsIn

/-- Halfway between the two steps, the adatom density is F0·L²/(8·D0). -/
theorem adatom_density_at_mid_terrace (L F0 D0 : ℝ) (hL : 0 < L) (hF0 : 0 < F0) (hD0 : 0 < D0) :
    F0 * (L / 2) * (L - L / 2) / (2 * D0) = F0 * L ^ 2 / (8 * D0) := by
  ring

/-- At the step at x = 0, the derivative of the adatom density with respect to x is F0·L/(2·D0). -/
theorem adatom_density_slope_at_step (L F0 D0 : ℝ) (hL : 0 < L) (hF0 : 0 < F0) (hD0 : 0 < D0) :
    deriv (fun x ↦ F0 * x * (L - x) / (2 * D0)) 0 = F0 * L / (2 * D0) := by
  have hder : HasDerivAt (fun x ↦ F0 * x * (L - x) / (2 * D0)) _ 0 :=
    (((hasDerivAt_id' _).const_mul F0).fun_mul ((hasDerivAt_id' _).const_sub L)).div_const (2 * D0)
  rw [hder.deriv]
  ring

/-- At the limiting width, the rate at which dimer formation removes adatoms at mid-terrace, computed from the parabolic density and divided by the arrival rate, is 15/(4·L²). -/
theorem dimer_loss_ratio_at_limiting_width (L F0 sg : ℝ) (hL : 0 < L) (hF0 : 0 < F0) (hsg : 0 < sg) :
    2 * sg * (sg * F0 * L ^ 6 / 120) * (F0 * (L / 2) * (L - L / 2) / (2 * (sg * F0 * L ^ 6 / 120))) ^ 2 / F0 = 15 / (4 * L ^ 2) := by
  field_simp
  ring

/-- At the limiting width, the step speed times the density slope at x = 0, divided by the arrival rate, is 60/(sg·L⁴). -/
theorem step_drift_ratio_at_limiting_width (L F0 sg : ℝ) (hL : 0 < L) (hF0 : 0 < F0) (hsg : 0 < sg) :
    F0 * L ^ 2 / (2 * (sg * F0 * L ^ 6 / 120)) = 60 / (sg * L ^ 4) := by
  field_simp
  ring

end AdatomDensityAndNeglectedEffectsIn
